import Mathlib

/-!
# Plasma flow with electron friction between two walls

A steady, symmetric plasma between two parallel walls has equal electron and ion densities n and a common flow velocity u. Electrons (mass m, temperature T_e, inertia neglected) and cold, singly charged ions (mass M, created at rest) lose momentum to a resting gas at constant frequencies ν and ν_i. Ionisation occurs at the rate ν_iz·n. The position x runs from the midplane, where n = n₀ and u = 0, to the sheath edge at x = l.

With c_s = √(kT_e/M), w is u/c_s and wp is its derivative dw/d(x/l). The coefficients are A = ν_iz·l/c_s and B = A + ν_i·l/c_s + δ, where δ = mνl/(M·c_s). The flow equation is wp = (A + B·w²)/(1 − w²).
-/

open Real

namespace PlasmaFlowWithElectronFrictionBetween

/-- The slope wp given by the flow equation satisfies the combined momentum balance of ions and electrons, in which the density gradient has been replaced by means of the particle balance. -/
theorem flow_equation_satisfies_momentum_balance (A B w wp : ℝ) (hA : 0 < A) (hB : 0 < B) (hw : 0 < w) (hne : 1 - w ^ 2 ≠ 0)
    (ewp : wp = (A + B * w ^ 2) / (1 - w ^ 2)) :
    w * wp + B * w = (wp - A) / w := by
  subst ewp
  field_simp
  ring

/-- The density profile ln(n/n₀) = −(A + B)/(2B) · ln(1 + B·w²/A) has the derivative with respect to w that the particle balance requires, when wp follows the flow equation. -/
theorem density_profile_satisfies_particle_balance (A B w wp : ℝ) (hA : 0 < A) (hB : 0 < B) (hw : 0 < w) (hne : 1 - w ^ 2 ≠ 0)
    (hne1 : w * wp ≠ 0) (ewp : wp = (A + B * w ^ 2) / (1 - w ^ 2)) :
    deriv (fun w ↦ (-(A + B)) / (2 * B) * log (1 + B * w ^ 2 / A)) w = (A - wp) / (w * wp) := by
  subst ewp
  have hder : HasDerivAt (fun w ↦ (-(A + B)) / (2 * B) * log (1 + B * w ^ 2 / A)) _ w :=
    ((((((hasDerivAt_id' _).fun_pow 2).const_mul B).div_const A).const_add 1).log (by positivity)).const_mul ((-(A + B)) / (2 * B))
  rw [hder.deriv]
  field_simp
  ring

/-- The closed form of the friction integral ∫ mνu/(kT_e) dx from the midplane, divided by δ, has the derivative w(1 − w²)/(A + B·w²) with respect to w. -/
theorem deriv_friction_integral_closed_form (A B w : ℝ) (hA : 0 < A) (hB : 0 < B) (hw : 0 < w) :
    deriv (fun w ↦ ((A + B) / B * log (1 + B * w ^ 2 / A) - w ^ 2) / (2 * B)) w = w * (1 - w ^ 2) / (A + B * w ^ 2) := by
  have hder : HasDerivAt (fun w ↦ ((A + B) / B * log (1 + B * w ^ 2 / A) - w ^ 2) / (2 * B)) _ w :=
    ((((((((hasDerivAt_id' _).fun_pow 2).const_mul B).div_const A).const_add 1).log (by positivity)).const_mul ((A + B) / B)).fun_sub ((hasDerivAt_id' _).fun_pow 2)).div_const (2 * B)
  rw [hder.deriv]
  field_simp
  ring

/-- For the density profile ln(n/n₀) = −(A + B)/(2B) · ln(1 + B·w²/A) and the flow equation, the logarithmic density slope −d ln n/d(x/l) equals (A + B)·w/(1 − w²). -/
theorem log_density_slope_along_flow (A B w wp : ℝ) (hA : 0 < A) (hB : 0 < B) (hw : 0 < w) (hne : 1 - w ^ 2 ≠ 0)
    (ewp : wp = (A + B * w ^ 2) / (1 - w ^ 2)) :
    (-deriv (fun w ↦ (-(A + B)) / (2 * B) * log (1 + B * w ^ 2 / A)) w) * wp = (A + B) * w / (1 - w ^ 2) := by
  subst ewp
  have hder : HasDerivAt (fun w ↦ (-(A + B)) / (2 * B) * log (1 + B * w ^ 2 / A)) _ w :=
    ((((((hasDerivAt_id' _).fun_pow 2).const_mul B).div_const A).const_add 1).log (by positivity)).const_mul ((-(A + B)) / (2 * B))
  rw [hder.deriv]
  field_simp
  ring

end PlasmaFlowWithElectronFrictionBetween
